import Mathlib

/-!
# Rumpling energy and force constant of an uncompensated polar nitride film

A free-standing polar nitride film consists of identical bilayers, each a cation and an anion plane with charge densities ±q, separated along the normal by the rumpling. No charge passes between the faces, and the field outside is zero. The rumpling is x0 at zero field and xm in this film. K is the short-range force constant per area, and c = ε₀ε∞R, with ε∞ the electronic relative permittivity and R the bilayer repeat distance. um is the energy per bilayer and area at xm, the sum of a short-range and an electrostatic term. In the derivatives, a1 and b1 stand for the rumplings x0 and xm, and w1 for 2·um. The force constant is then w1/(a1(a1 − b1)), and the ratio s = q²/(cK) is a1/b1 − 1.
-/

open Real

namespace RumplingEnergyAndForceConstantOf

/-- At the rumpling xm = x0/(1 + q²/(cK)), the short-range and electrostatic energies per bilayer and area add up to K·x0·(x0 − xm)/2. -/
theorem energy_at_uncompensated_rumpling (x0 K q c xm um : ℝ) (hx0 : 0 < x0) (hK : 0 < K) (hq : 0 < q) (hc : 0 < c)
    (exm : xm = x0 / (1 + q ^ 2 / (c * K)))
    (eum : um = K * (xm - x0) ^ 2 / 2 + q ^ 2 * xm ^ 2 / (2 * c)) :
    um = K * x0 * (x0 - xm) / 2 := by
  subst eum exm
  field_simp
  ring

/-- The short-range force constant K equals twice the energy per bilayer and area of the uncompensated film, divided by x0·(x0 − xm). -/
theorem force_constant_from_energy_and_rumplings (x0 K q c xm um : ℝ) (hx0 : 0 < x0) (hK : 0 < K) (hq : 0 < q) (hc : 0 < c)
    (hne : x0 * (x0 - xm) ≠ 0) (exm : xm = x0 / (1 + q ^ 2 / (c * K)))
    (eum : um = K * (xm - x0) ^ 2 / 2 + q ^ 2 * xm ^ 2 / (2 * c)) :
    2 * um / (x0 * (x0 - xm)) = K := by
  subst eum exm
  field_simp
  ring

/-- The derivative of s = a1/b1 − 1 with respect to the rumpling b1 of the uncompensated film is −a1/b1². -/
theorem deriv_s_wrt_film_rumpling (a1 b1 : ℝ) (ha1 : 0 < a1) (hb1 : 0 < b1) :
    deriv (fun b1 ↦ a1 / b1 - 1) b1 = (-a1) / b1 ^ 2 := by
  have hder : HasDerivAt (fun b1 ↦ a1 / b1 - 1) _ b1 :=
    ((hasDerivAt_const _ a1).fun_div (hasDerivAt_id' _) (by positivity)).sub_const 1
  rw [hder.deriv]
  ring

/-- The logarithm of the force constant w1/(a1(a1 − b1)) has the derivative −1/a1 − 1/(a1 − b1) with respect to the zero-field rumpling a1, with b1 and w1 held fixed. -/
theorem deriv_log_force_constant_wrt_zero_field_rumpling (a1 b1 w1 : ℝ) (ha1 : 0 < a1) (hb1 : 0 < b1) (hw1 : 0 < w1) (hne : a1 * (a1 - b1) ≠ 0)
    (hne1 : a1 - b1 ≠ 0) :
    deriv (fun a1 ↦ log (w1 / (a1 * (a1 - b1)))) a1 = (-1) / a1 - 1 / (a1 - b1) := by
  have hder : HasDerivAt (fun a1 ↦ log (w1 / (a1 * (a1 - b1)))) _ a1 :=
    ((hasDerivAt_const _ w1).fun_div ((hasDerivAt_id' _).fun_mul ((hasDerivAt_id' _).sub_const b1)) hne).log (by positivity)
  rw [hder.deriv]
  field_simp
  ring

/-- The logarithm of the force constant w1/(a1(a1 − b1)) has the derivative 1/(a1 − b1) with respect to the rumpling b1 of the uncompensated film, with a1 and w1 held fixed. -/
theorem deriv_log_force_constant_wrt_film_rumpling (a1 b1 w1 : ℝ) (ha1 : 0 < a1) (hb1 : 0 < b1) (hw1 : 0 < w1) (hne : a1 * (a1 - b1) ≠ 0)
    (hne1 : a1 - b1 ≠ 0) :
    deriv (fun b1 ↦ log (w1 / (a1 * (a1 - b1)))) b1 = 1 / (a1 - b1) := by
  have hder : HasDerivAt (fun b1 ↦ log (w1 / (a1 * (a1 - b1)))) _ b1 :=
    ((hasDerivAt_const _ w1).fun_div (((hasDerivAt_id' _).const_sub a1).const_mul a1) hne).log (by positivity)
  rw [hder.deriv]
  field_simp
  ring

end RumplingEnergyAndForceConstantOf
